import Mathlib

/-!
# Heat spreading from a straight ion track

An ion instantaneously deposits heat Q per length on an infinite straight line in a uniform, isotropic medium without boundaries. Heat flows by Fourier's law, with constant volumetric heat capacity Cc, thermal conductivity kk and diffusivity D = kk/Cc. At perpendicular distance r from the line and time t after the deposit, the temperature rise above ambient is taken as Q/(4π·Cc·D·t)·exp(−r²/(4Dt)). The threshold rise is dT, and R is the largest distance at which the rise ever reaches it, with R² = Q/(π·e·Cc·dT). For the changing hot region, s = 4Dt and w = R². While s ≤ e·w, the squared radius at which the rise equals dT is s·(1 + ln(w/s)).
-/

open Real

namespace HeatSpreadingFromAStraightIon

/-- With R² = Q/(π·e·Cc·dT), the time R²·Cc/(4·kk) equals Q/(4π·e·kk·dT). The heat capacity cancels. -/
theorem edge_peak_time_without_heat_capacity (Q Cc dT kk : ℝ) (hQ : 0 < Q) (hCc : 0 < Cc) (hdT : 0 < dT) (hkk : 0 < kk) :
    Q / (π * exp 1 * Cc * dT) * Cc / (4 * kk) = Q / (4 * π * exp 1 * kk * dT) := by
  field_simp

/-- The derivative of the expression s·(1 + ln(w/s)) for the squared hot radius with respect to s, at fixed w, is ln(w/s). -/
theorem deriv_hot_radius_sq_eq_log (s w : ℝ) (hs : 0 < s) (hw : 0 < w) :
    deriv (fun s ↦ s * (1 + log (w / s))) s = log (w / s) := by
  have hder : HasDerivAt (fun s ↦ s * (1 + log (w / s))) _ s :=
    (hasDerivAt_id' _).fun_mul ((((hasDerivAt_const _ w).fun_div (hasDerivAt_id' _) (by positivity)).log (by positivity)).const_add 1)
  rw [hder.deriv]
  field_simp
  ring

end HeatSpreadingFromAStraightIon
